import Mathlib

/-!
# Balanced diffraction orders of a phase-shifting mask grating

A thin, periodic mask grating consists of mirror strips separated by absorber. The mirror strips fill the fraction f of each period (0 < f < 1). Relative to the mirror, which reflects with amplitude 1, the absorber reflects with the real amplitude −r; for r > 0 this is a phase shift of π. With the origin at the centre of a mirror strip, the zeroth diffraction order has the amplitude f − r(1 − f), and each of the two first orders has the amplitude (1 + r) sin(πf)/π.

Two values of r are considered: ru = u/(1 − u) with u = f − sin(πf)/π, and rw = w/(1 − w) with w = f + sin(πf)/π.
-/

open Real

namespace BalancedDiffractionOrdersOfAPhase

/-- The derivative of u = f − sin(πf)/π with respect to the mirror fraction f is 1 − cos(πf). -/
theorem deriv_u_wrt_clear_fraction (f : ℝ) (hf : 0 < f) :
    deriv (fun f ↦ f - sin (π * f) / π) f = 1 - cos (π * f) := by
  have hder : HasDerivAt (fun f ↦ f - sin (π * f) / π) _ f :=
    (hasDerivAt_id' _).fun_sub (((hasDerivAt_id' _).const_mul π).sin.div_const π)
  rw [hder.deriv]
  field_simp

/-- For r = ru, the zeroth and first diffraction orders have equal amplitudes, including the sign. -/
theorem zeroth_order_eq_first_order (f u ru : ℝ) (hf : 0 < f) (hne : 1 - u ≠ 0) (eu : u = f - sin (π * f) / π)
    (eru : ru = u / (1 - u)) :
    f - ru * (1 - f) = (1 + ru) * sin (π * f) / π := by
  subst eru eu
  grind

/-- For r = rw, where w ≠ 1, the amplitude of the zeroth diffraction order is the negative of the first-order amplitude. -/
theorem zeroth_order_eq_neg_first_order (f w rw : ℝ) (hf : 0 < f) (hne : 1 - w ≠ 0) (ew : w = f + sin (π * f) / π)
    (erw : rw = w / (1 - w)) :
    f - rw * (1 - f) = (-(1 + rw)) * sin (π * f) / π := by
  subst erw ew
  grind

end BalancedDiffractionOrdersOfAPhase
